import Mathlib

/-!
# Response of the CdTe sublimation quotient to added Te₂ in ideal and virial gases

CdTe sublimes, CdTe(s) = Cd(g) + ½Te₂(g), at fixed temperature T and pressure P. The amounts of Cd, Te₂ and inert carrier are a1, a2, a3; their total n is nb without carrier, nt with it. The Cd and Te₂ mole fractions are x₁ and x₂; without carrier, x₂ is written xb or z. The carrier fraction is ys.

The gas obeys V = nRT/P + nB, with B quadratic in the mole fractions and second virial coefficients b11, b12, b22, b33. Carrier cross coefficients are arithmetic means of the pure-gas ones. Gex (binary) and Gex3 (with carrier) are nB, the nonideal Gibbs energy divided by P, and es = 2·b12−b11−b22.

The response of the reaction quotient Q to added Te₂, S = n·∂(ln Q)/∂a2, equals its ideal value plus es·P/(RT) times the composition factor (1−x₂)(1−2x₁)+x₁x₂.
-/

open Real

namespace ResponseOfTheCdteSublimationQuotient

/-- For the ideal binary vapour, nb times the derivative of ln x₁ + ½ ln x₂ with respect to a2, at fixed a1, equals (1/2)/xb − 3/2. -/
theorem ideal_response_eq_addition_minus_dilution (a1 a2 nb xb : ℝ) (ha1 : 0 < a1) (ha2 : 0 < a2) (enb : nb = a1 + a2) (exb : xb = a2 / nb) :
    nb * deriv (fun a2 ↦ log (a1 / (a1 + a2)) + log (a2 / (a1 + a2)) / 2) a2 = 1 / 2 / xb - 3 / 2 := by
  subst exb enb
  have hder : HasDerivAt (fun a2 ↦ log (a1 / (a1 + a2)) + log (a2 / (a1 + a2)) / 2) _ a2 :=
    (((hasDerivAt_const _ a1).fun_div ((hasDerivAt_id' _).const_add a1) (by positivity)).log (by positivity)).fun_add ((((hasDerivAt_id' _).fun_div ((hasDerivAt_id' _).const_add a1) (by positivity)).log (by positivity)).div_const 2)
  rw [hder.deriv]
  field_simp
  ring

/-- The response of the ideal binary vapour to added Te₂, nb times the derivative of ln x₁ + ½ ln x₂ with respect to a2 at fixed a1, equals (1 − 3·xb)/(2·xb). -/
theorem ideal_response_closed_form (a1 a2 nb xb : ℝ) (ha1 : 0 < a1) (ha2 : 0 < a2) (enb : nb = a1 + a2) (exb : xb = a2 / nb) :
    nb * deriv (fun a2 ↦ log (a1 / (a1 + a2)) + log (a2 / (a1 + a2)) / 2) a2 = (1 - 3 * xb) / (2 * xb) := by
  subst exb enb
  have hder : HasDerivAt (fun a2 ↦ log (a1 / (a1 + a2)) + log (a2 / (a1 + a2)) / 2) _ a2 :=
    (((hasDerivAt_const _ a1).fun_div ((hasDerivAt_id' _).const_add a1) (by positivity)).log (by positivity)).fun_add ((((hasDerivAt_id' _).fun_div ((hasDerivAt_id' _).const_add a1) (by positivity)).log (by positivity)).div_const 2)
  rw [hder.deriv]
  field_simp
  ring

/-- The virial term nB of the binary vapour is the sum of the pure-gas terms a1·b11 + a2·b22 and the mixing term es·a1·a2/nb. -/
theorem binary_virial_term_eq_pure_plus_mixing (a1 a2 b11 b12 b22 nb Gex es : ℝ) (ha1 : 0 < a1) (ha2 : 0 < a2) (enb : nb = a1 + a2)
    (eGex : Gex = (a1 ^ 2 * b11 + 2 * a1 * a2 * b12 + a2 ^ 2 * b22) / nb)
    (ees : es = 2 * b12 - b11 - b22) :
    Gex = a1 * b11 + a2 * b22 + es * a1 * a2 / nb := by
  subst ees eGex enb
  field_simp
  ring

/-- The derivative of the binary virial term nB with respect to the amount of Cd, at fixed amount of Te₂, is b11 + es·x₂(1 − x₁). -/
theorem virial_term_deriv_cd_amount (a1 a2 b11 b12 b22 es nb : ℝ) (ha1 : 0 < a1) (ha2 : 0 < a2)
    (ees : es = 2 * b12 - b11 - b22) (enb : nb = a1 + a2) :
    deriv (fun a1 ↦ (a1 ^ 2 * b11 + 2 * a1 * a2 * b12 + a2 ^ 2 * b22) / (a1 + a2)) a1 = b11 + es * (a2 / nb) * (1 - a1 / nb) := by
  subst enb ees
  have hder : HasDerivAt (fun a1 ↦ (a1 ^ 2 * b11 + 2 * a1 * a2 * b12 + a2 ^ 2 * b22) / (a1 + a2)) _ a1 :=
    (((((hasDerivAt_id' _).fun_pow 2).mul_const b11).fun_add ((((hasDerivAt_id' _).const_mul 2).mul_const a2).mul_const b12)).add_const (a2 ^ 2 * b22)).fun_div ((hasDerivAt_id' _).add_const a2) (by positivity)
  rw [hder.deriv]
  field_simp
  ring

/-- The derivative of the binary virial term nB with respect to the amount of Te₂, at fixed amount of Cd, is b22 + es·x₁(1 − x₂). -/
theorem virial_term_deriv_te2_amount (a1 a2 b11 b12 b22 es nb : ℝ) (ha1 : 0 < a1) (ha2 : 0 < a2)
    (ees : es = 2 * b12 - b11 - b22) (enb : nb = a1 + a2) :
    deriv (fun a2 ↦ (a1 ^ 2 * b11 + 2 * a1 * a2 * b12 + a2 ^ 2 * b22) / (a1 + a2)) a2 = b22 + es * (a1 / nb) * (1 - a2 / nb) := by
  subst enb ees
  have hder : HasDerivAt (fun a2 ↦ (a1 ^ 2 * b11 + 2 * a1 * a2 * b12 + a2 ^ 2 * b22) / (a1 + a2)) _ a2 :=
    (((((hasDerivAt_id' _).const_mul (2 * a1)).mul_const b12).const_add (a1 ^ 2 * b11)).fun_add (((hasDerivAt_id' _).fun_pow 2).mul_const b22)).fun_div ((hasDerivAt_id' _).const_add a1) (by positivity)
  rw [hder.deriv]
  field_simp
  ring

/-- In the binary vapour, with x₂ = z and x₁ = 1 − z, the composition factor of the nonideal correction equals (1 − z)(3z − 1). -/
theorem binary_composition_factor_factorizes (z : ℝ) (hz : 0 < z) :
    (1 - z) * (1 - 2 * (1 - z)) + (1 - z) * z = (1 - z) * (3 * z - 1) := by
  ring

/-- With a carrier whose cross coefficients are the arithmetic means of the pure-gas coefficients, the virial term nB is the sum of the three pure-gas terms and the single Cd–Te₂ mixing term es·a1·a2/nt. -/
theorem carrier_virial_term_eq_pure_plus_mixing (a1 a2 a3 b11 b12 b22 b33 nt Gex3 es : ℝ) (ha1 : 0 < a1) (ha2 : 0 < a2) (ha3 : 0 < a3)
    (ent : nt = a1 + a2 + a3)
    (eGex3 : Gex3 = (a1 ^ 2 * b11 + a2 ^ 2 * b22 + a3 ^ 2 * b33 + 2 * a1 * a2 * b12 + a1 * a3 * (b11 + b33) + a2 * a3 * (b22 + b33)) / nt)
    (ees : es = 2 * b12 - b11 - b22) :
    Gex3 = a1 * b11 + a2 * b22 + a3 * b33 + es * a1 * a2 / nt := by
  subst ees eGex3 ent
  field_simp
  ring

/-- At x₂ = 1/3 and x₁ = 1 − 1/3 − ys, the composition factor of the nonideal correction equals the carrier mole fraction ys. -/
theorem composition_factor_at_one_third_eq_carrier_fraction (ys : ℝ) (hys : 0 < ys) :
    (1 - 1 / 3) * (1 - 2 * (1 - 1 / 3 - ys)) + (1 - 1 / 3 - ys) * (1 / 3) = ys := by
  ring

end ResponseOfTheCdteSublimationQuotient
